import Mathlib

/-!
# Fluorine balance and clearing time in nitride etching

A remote plasma supplies S fluorine atoms per unit time to a well-mixed chamber of volume vol, where they etch a silicon nitride film over oxide. At fluorine density n, pump and walls remove nu·vol·n atoms per unit time and the nitride removes kap·f·n, where f is the fraction of the wafer area still covered by nitride. The exposed oxide is assumed to take up no fluorine, and the balance to follow f without delay.

The loading parameter is P = kap/(nu·vol), and the etch rate is taken as proportional to n. The film has two thicknesses on equal areas. The time from first to last clearing is then (1 + P/2)/(1 + P) times the constant-rate estimate, which is the thickness difference divided by the etch rate at f = 1.
-/

open Real

namespace FluorineBalanceAndClearingTimeIn

/-- At the fluorine density n = (S/(nu·vol))/(1 + kap·f/(nu·vol)), the losses to pump and walls and to the nitride add up to the supply S. -/
theorem fluorine_density_satisfies_balance (f S nu vol kap : ℝ) (hf : 0 < f) (hS : 0 < S) (hnu : 0 < nu) (hvol : 0 < vol)
    (hkap : 0 < kap) :
    nu * vol * (S / (nu * vol)) / (1 + kap * f / (nu * vol)) + kap * f * (S / (nu * vol)) / (1 + kap * f / (nu * vol)) = S := by
  field_simp

/-- The factor (1 + P/2)/(1 + P) between the clearing interval and its constant-rate estimate is the average of 1 and 1/(1 + P). -/
theorem clearing_time_factor_eq_average (P : ℝ) (hP : 0 < P) :
    (1 + P / 2) / (1 + P) = (1 + 1 / (1 + P)) / 2 := by
  field_simp
  ring

end FluorineBalanceAndClearingTimeIn
